import Mathlib

/-!
# Limits for admitting air or fuel to a nitrogen-purged tank

A tank holds a well-mixed, non-reacting ideal gas of fuel, oxygen and nitrogen. One stream of fixed composition enters, and any gas leaving has the tank's composition. All fractions are mole fractions.

A fuel molecule has p carbon, q hydrogen and r oxygen atoms; n is the moles of O₂ that burn one mole of fuel completely. A component has fraction z0 in the tank at the start and s in the stream; t is the number of gas changes (dt = amount admitted / amount in tank). A is the oxygen fraction of air, J the fuel fraction of a fuel–air mixture, and lam the limiting oxygen concentration. The flammable region's nose is taken to have oxygen fraction lam and fuel fraction lam/n.

Paths through the nose start at the out-of-service limit lam/(n(1 − lam/A)) (fuel fraction before air enters) or the in-service limit lam/(1 − lam/n) (oxygen fraction before fuel enters).
-/

open Real

namespace LimitsForAdmittingAirOrFuel

/-- With p + q/4 − r/2 molecules of O₂ per fuel molecule, the oxygen atoms in the fuel and the O₂ equal those in p molecules of CO₂ and q/2 molecules of H₂O. -/
theorem oxygen_balance_of_complete_combustion (p q r : ℝ) (hp : 0 < p) (hq : 0 < q) (hr : 0 < r) :
    r + 2 * (p + q / 4 - r / 2) = 2 * p + q / 2 := by
  ring

/-- The component fraction s + (z0 − s)·exp(−t) changes with the number of gas changes t at a rate equal to the stream's fraction minus the tank's fraction. -/
theorem tank_fraction_satisfies_mixing_equation (t s z0 : ℝ) (ht : 0 < t) (hs : 0 < s) (hz0 : 0 < z0) :
    deriv (fun t ↦ s + (z0 - s) * exp (-t)) t = s - (s + (z0 - s) * exp (-t)) := by
  have hder : HasDerivAt (fun t ↦ s + (z0 - s) * exp (-t)) _ t :=
    ((hasDerivAt_id' _).fun_neg.exp.const_mul (z0 - s)).const_add s
  rw [hder.deriv]
  ring

/-- For a fuel–air mixture with fuel fraction J and oxygen fraction x = A(1 − J), J minus the out-of-service limit times (1 − x/A) equals J times (1 minus that limit). -/
theorem out_of_service_line_function_at_fuel_air_mixture (lam n A J : ℝ) (hlam : 0 < lam) (hn : 0 < n) (hA : 0 < A) (hJ : 0 < J)
    (hne : n * (1 - lam / A) ≠ 0) :
    J - lam / (n * (1 - lam / A)) * (1 - A * (1 - J) / A) = J * (1 - lam / (n * (1 - lam / A))) := by
  field_simp
  ring

/-- For a fuel–air mixture with fuel fraction J, the oxygen fraction A(1 − J) minus the in-service limit times (1 − J) equals (A minus that limit) times (1 − J). -/
theorem in_service_line_function_at_fuel_air_mixture (lam n A J : ℝ) (hlam : 0 < lam) (hn : 0 < n) (hA : 0 < A) (hJ : 0 < J)
    (hne : 1 - lam / n ≠ 0) :
    A * (1 - J) - lam / (1 - lam / n) * (1 - J) = (A - lam / (1 - lam / n)) * (1 - J) := by
  ring

/-- At fixed n, the derivative of the logarithm of the in-service limit with respect to the logarithm of lam is 1/(1 − lam/n). -/
theorem log_log_sensitivity_of_in_service_limit (lam n : ℝ) (hlam : 0 < lam) (hn : 0 < n) (hne : lam / (1 - lam / n) ≠ 0)
    (hne1 : 1 - lam / n ≠ 0) :
    deriv (fun lam ↦ lam / (1 - lam / n)) lam * lam / (lam / (1 - lam / n)) = 1 / (1 - lam / n) := by
  have hder : HasDerivAt (fun lam ↦ lam / (1 - lam / n)) _ lam :=
    (hasDerivAt_id' _).fun_div (((hasDerivAt_id' _).div_const n).const_sub 1) hne1
  rw [hder.deriv]
  field_simp
  ring

/-- At fixed n and A, the derivative of the logarithm of the out-of-service limit with respect to the logarithm of lam is 1/(1 − lam/A). -/
theorem log_log_sensitivity_of_out_of_service_limit (lam n A : ℝ) (hlam : 0 < lam) (hn : 0 < n) (hA : 0 < A)
    (hne : lam / (n * (1 - lam / A)) ≠ 0) (hne1 : n * (1 - lam / A) ≠ 0)
    (hne2 : 1 - lam / A ≠ 0) :
    deriv (fun lam ↦ lam / (n * (1 - lam / A))) lam * lam / (lam / (n * (1 - lam / A))) = 1 / (1 - lam / A) := by
  have hder : HasDerivAt (fun lam ↦ lam / (n * (1 - lam / A))) _ lam :=
    (hasDerivAt_id' _).fun_div ((((hasDerivAt_id' _).div_const A).const_sub 1).const_mul n) hne1
  rw [hder.deriv]
  field_simp
  ring

end LimitsForAdmittingAirOrFuel
